import Mathlib

/-!
# Ortho–para conversion in H⁺ + H₂: two algebraic steps in phase space theory

A proton captures H₂, a rigid rotor with levels Bj(j+1). The complex conserves energy, angular momentum J, parity and nuclear spin, and decays equally into all compatible channels. P is the fraction of captures from j = 1 yielding para-H₂ (even j).

With only j = 0, 1 open, n ≥ 2 entrance partial waves pass the centrifugal barrier, and j = 0 admits more than n. Weights 2J+1 total n(n−2) for 1 ≤ J ≤ n−2 (channel factor 2/3) and 4n+1 for J = 0, n−1, n (factor 1/2); P is their weighted sum over 9n².

With many levels open and J ≫ j, m is the highest passing level. For odd m, P contains the term (m−2)/(18m(m+1)(m+2)). For b = B/(k_BT) ≪ 1, its thermal weight is approximately 2b(m+1)exp(−bm²), giving (b/9)exp(−bm²) times (m−2)/(m(m+2)).

The theorems treat n and m as positive reals.
-/

open Real

namespace OrthoParaConversionInHH

/-- For n > 0, the two-level expression for the para fraction, [(2/3)n(n−2) + (4n+1)/2]/(9n²), equals (2/27)(1 + 1/n + 3/(4n²)). -/
theorem two_level_para_fraction_closed_form (n : ℝ) (hn : 0 < n) :
    (2 / 3 * n * (n - 2) + (4 * n + 1) / 2) / (9 * n ^ 2) = 2 / 27 * (1 + 1 / n + 3 / (4 * n ^ 2)) := by
  field_simp
  ring

/-- For m > 0, the factor (m−2)/(m(m+2)) in the high-temperature contribution of odd levels equals 1/m − 4/(m(m+2)). -/
theorem odd_level_factor_decomposition (m : ℝ) (hm : 0 < m) :
    (m - 2) / (m * (m + 2)) = 1 / m - 4 / (m * (m + 2)) := by
  field_simp
  ring

end OrthoParaConversionInHH
